import Mathlib

/-!
# Pad conductance and capacitance over a resistive silicon substrate

A signal pad lies on a lossless oxide over homogeneous silicon with a grounded contact. The fields are quasi-static, and the silicon surface below the pad is treated as an equipotential patch. The pad is then modelled as the oxide capacitance Cx in series with the substrate, which is a conductance g in parallel with a capacitance Cs. The angular frequency is w. Only the silicon resistivity varies, and g is inversely proportional to it.

Gp is the conductance seen at the pad, the real part of its admittance. Gm = w·Cx²/(2(Cx + Cs)) is the largest value of Gp over g. The symbol x is the silicon resistivity divided by the resistivity at which g = w(Cx + Cs), so that g = w(Cx + Cs)/x. The pad capacitance is the imaginary part of the pad admittance divided by w.
-/

open Real

namespace PadConductanceAndCapacitanceOverA

/-- When the substrate conductance equals w(Cx + Cs), the pad conductance equals Gm. -/
theorem pad_conductance_at_matched_substrate_conductance (w Cx Cs Gm : ℝ) (hw : 0 < w) (hCx : 0 < Cx) (hCs : 0 < Cs)
    (eGm : Gm = w * Cx ^ 2 / (2 * (Cx + Cs))) :
    w ^ 2 * Cx ^ 2 * (w * (Cx + Cs)) / ((w * (Cx + Cs)) ^ 2 + w ^ 2 * (Cx + Cs) ^ 2) = Gm := by
  subst eGm
  field_simp
  ring

/-- The difference between Gm and the pad conductance Gp equals Gm times the square of g − w(Cx + Cs), divided by g² + w²(Cx + Cs)². -/
theorem pad_conductance_shortfall_as_square (w Cx Cs g Gm Gp : ℝ) (hw : 0 < w) (hCx : 0 < Cx) (hCs : 0 < Cs) (hg : 0 < g)
    (eGm : Gm = w * Cx ^ 2 / (2 * (Cx + Cs)))
    (eGp : Gp = w ^ 2 * Cx ^ 2 * g / (g ^ 2 + w ^ 2 * (Cx + Cs) ^ 2)) :
    Gm - Gp = Gm * (g - w * (Cx + Cs)) ^ 2 / (g ^ 2 + w ^ 2 * (Cx + Cs) ^ 2) := by
  subst eGp eGm
  field_simp
  ring

/-- At the resistivity ratio x, the pad conductance equals 2Gm/(x + 1/x). -/
theorem pad_conductance_in_terms_of_resistivity_ratio (w Cx Cs x Gm : ℝ) (hw : 0 < w) (hCx : 0 < Cx) (hCs : 0 < Cs) (hx : 0 < x)
    (eGm : Gm = w * Cx ^ 2 / (2 * (Cx + Cs))) :
    w ^ 2 * Cx ^ 2 * (w * (Cx + Cs) / x) / ((w * (Cx + Cs) / x) ^ 2 + w ^ 2 * (Cx + Cs) ^ 2) = Gm * 2 / (x + 1 / x) := by
  subst eGm
  field_simp
  ring

/-- When the substrate conductance equals w(Cx + Cs), the pad capacitance is Cx(Cx + 2Cs)/(2(Cx + Cs)). -/
theorem pad_capacitance_at_matched_substrate_conductance (w Cx Cs : ℝ) (hw : 0 < w) (hCx : 0 < Cx) (hCs : 0 < Cs) :
    w * Cx * ((w * (Cx + Cs)) ^ 2 + w ^ 2 * Cs * (Cx + Cs)) / ((w * (Cx + Cs)) ^ 2 + w ^ 2 * (Cx + Cs) ^ 2) / w = Cx * (Cx + 2 * Cs) / (2 * (Cx + Cs)) := by
  field_simp
  ring

/-- The arithmetic mean of the oxide capacitance and the series combination of the oxide and substrate capacitances is Cx(Cx + 2Cs)/(2(Cx + Cs)). -/
theorem mean_of_oxide_and_series_capacitance (Cx Cs : ℝ) (hCx : 0 < Cx) (hCs : 0 < Cs) :
    (Cx + Cx * Cs / (Cx + Cs)) / 2 = Cx * (Cx + 2 * Cs) / (2 * (Cx + Cs)) := by
  field_simp
  ring

end PadConductanceAndCapacitanceOverA
